import Mathlib

/-!
# A poison wave in a fluorocarbon abatement catalyst: profiles and service life

Dilute fluorocarbon and boron halide cross an initially fresh catalyst bed in isothermal plug flow. Halide irreversibly poisons the sites that destroy fluorocarbon; both rates are proportional to reactant concentration and free-site density. The closed-form solutions are taken as given.

Symbols: us superficial velocity, es porosity, ns initial site density, cs inlet halide concentration, ks and fs uptake and destruction rate constants, ts clock time, zs depth (bed length in the service-life theorem). Xis = ks·ns·zs/us is scaled depth, Ths = ks·cs·(ts − es·zs/us) scaled delayed time; they are also written x and th (in g, x is any positive number). As is the free-site fraction, Cs the halide concentration divided by cs. The service life Lf, counted after gas transit, ends when the undestroyed fluorocarbon fraction reaches p*; ls = ln(1/p*), qsy = ls·ks/fs, and Nsy is the scaled bed length.
-/

open Real

namespace APoisonWaveInAFluorocarbon

/-- The scaled halide dose w = ln(1 + (exp(th) − 1)·exp(−x)) satisfies ∂w/∂x = exp(−w) − 1, where x is the scaled depth and the scaled delayed time th is held fixed. -/
theorem halide_dose_satisfies_depth_equation (x th : ℝ) (hx : 0 < x) (hth : 0 < th) (hne : 1 + (exp th - 1) * exp (-x) ≠ 0) :
    deriv (fun x ↦ log (1 + (exp th - 1) * exp (-x))) x = 1 / (1 + (exp th - 1) * exp (-x)) - 1 := by
  have hder : HasDerivAt (fun x ↦ log (1 + (exp th - 1) * exp (-x))) _ x :=
    (((hasDerivAt_id' _).fun_neg.exp.const_mul (exp th - 1)).const_add 1).log hne
  rw [hder.deriv]
  field_simp
  ring

/-- For the poison-wave profiles As and Cs, the derivative of the free-site density ns·As with respect to clock time at fixed depth equals −ks times the halide concentration cs·Cs times the free-site density. -/
theorem free_site_density_satisfies_uptake_rate_law (zs ts es us ks ns cs Ths Xis As Cs : ℝ) (hzs : 0 < zs) (hts : 0 < ts) (hes : 0 < es)
    (hus : 0 < us) (hks : 0 < ks) (hns : 0 < ns) (hcs : 0 < cs)
    (hne : exp Xis + exp Ths - 1 ≠ 0)
    (hne1 : exp (ks * ns * zs / us) + exp (ks * cs * (ts - es * zs / us)) - 1 ≠ 0)
    (eThs : Ths = ks * cs * (ts - es * zs / us)) (eXis : Xis = ks * ns * zs / us)
    (eAs : As = exp Xis / (exp Xis + exp Ths - 1))
    (eCs : Cs = exp Ths / (exp Xis + exp Ths - 1)) :
    deriv (fun ts ↦ ns * (exp (ks * ns * zs / us) / (exp (ks * ns * zs / us) + exp (ks * cs * (ts - es * zs / us)) - 1))) ts = (-ks) * cs * Cs * ns * As := by
  subst eCs eAs eXis eThs
  have hder : HasDerivAt (fun ts ↦ ns * (exp (ks * ns * zs / us) / (exp (ks * ns * zs / us) + exp (ks * cs * (ts - es * zs / us)) - 1))) _ ts :=
    ((hasDerivAt_const _ (exp (ks * ns * zs / us))).fun_div (((((hasDerivAt_id' _).sub_const (es * zs / us)).const_mul (ks * cs)).exp.const_add (exp (ks * ns * zs / us))).sub_const 1) hne1).const_mul ns
  rw [hder.deriv]
  field_simp
  ring

/-- At zero depth, the poison-wave profile gives a relative halide concentration of 1 at every positive scaled delayed time th. -/
theorem relative_halide_concentration_is_one_at_inlet (th : ℝ) (hth : 0 < th) (hne : exp 0 + exp th - 1 ≠ 0) :
    exp th / (exp 0 + exp th - 1) = 1 := by
  norm_num

/-- At zero delayed time, the poison-wave profile gives a free-site fraction of 1 at every positive scaled depth x. -/
theorem free_site_fraction_is_one_at_zero_delayed_time (x : ℝ) (hx : 0 < x) (hne : exp x + exp 0 - 1 ≠ 0) :
    exp x / (exp x + exp 0 - 1) = 1 := by
  norm_num

/-- For x > 0, the function g(x) = x/(1 − exp(−x)), used to express sensitivities of the service life, equals x + x/(exp(x) − 1). -/
theorem sensitivity_function_two_forms_agree (x : ℝ) (hx : 0 < x) (hne : 1 - exp (-x) ≠ 0) (hne1 : exp x - 1 ≠ 0) :
    x / (1 - exp (-x)) = x + x / (exp x - 1) := by
  simp only [Real.exp_add, Real.exp_sub, Real.exp_neg]
  field_simp
  ring

/-- For a bed of length zs, the service life Lf = ln[(exp(Nsy) − 1)/(exp(qsy) − 1)]/(ks·cs) satisfies cs·∂Lf/∂cs = −Lf, where the inlet halide concentration cs varies and the other parameters are fixed. -/
theorem service_life_sensitivity_to_halide_feed_is_minus_one (zs us ks ns cs fs ls Nsy qsy Lf : ℝ) (hzs : 0 < zs) (hus : 0 < us) (hks : 0 < ks)
    (hns : 0 < ns) (hcs : 0 < cs) (hfs : 0 < fs) (hls : 0 < ls) (hne : exp qsy - 1 ≠ 0)
    (hne1 : exp (ls * ks / fs) - 1 ≠ 0) (eNsy : Nsy = ks * ns * zs / us)
    (eqsy : qsy = ls * ks / fs) (eLf : Lf = log ((exp Nsy - 1) / (exp qsy - 1)) / (ks * cs)) :
    cs * deriv (fun cs ↦ log ((exp (ks * ns * zs / us) - 1) / (exp (ls * ks / fs) - 1)) / (ks * cs)) cs = -Lf := by
  subst eLf eqsy eNsy
  have hder : HasDerivAt (fun cs ↦ log ((exp (ks * ns * zs / us) - 1) / (exp (ls * ks / fs) - 1)) / (ks * cs)) _ cs :=
    (hasDerivAt_const _ (log ((exp (ks * ns * zs / us) - 1) / (exp (ls * ks / fs) - 1)))).fun_div ((hasDerivAt_id' _).const_mul ks) (by positivity)
  rw [hder.deriv]
  field_simp
  ring

end APoisonWaveInAFluorocarbon
